import Mathlib

/-!
# Bending stress in a partially trimmed wafer bevel

A wafer bonded to a rigid carrier is ground from the back to the remaining thickness t. At its edge an unsupported straight bevel rises at the angle b to the horizontal, starting at the root, where it leaves the bonded face. A uniform grinding pressure p acts on the horizontal top face. The overhang is modelled as a linear elastic beam whose horizontal stress varies linearly through the thickness. Untrimmed, it is a sharp wedge with peak bending stress 3p/tan² b. A vertical trim cut leaves an overhang of length a, measured outward from the root. At the distance y outward from the root the local thickness is t − y tan b, and for t > a tan b and 0 ≤ y ≤ a the top-face stress is 3p((a − y)/(t − y tan b))². At the root this is 3pa²/t².
-/

open Real

namespace BendingStressInAPartiallyTrimmed

/-- For y > 0 with t − y tan b ≠ 0, the ratio (a − y)/(t − y tan b) of the overhang beyond a section to the local thickness has the derivative (a tan b − t)/(t − y tan b)² with respect to y. -/
theorem deriv_overhang_to_thickness_ratio (b t a y : ℝ) (hb : 0 < b) (ht : 0 < t) (ha : 0 < a) (hy : 0 < y)
    (hne : t - y * tan b ≠ 0) (hne1 : (t - y * tan b) ^ 2 ≠ 0) :
    deriv (fun y ↦ (a - y) / (t - y * tan b)) y = (a * tan b - t) / (t - y * tan b) ^ 2 := by
  have hder : HasDerivAt (fun y ↦ (a - y) / (t - y * tan b)) _ y :=
    ((hasDerivAt_id' _).const_sub a).fun_div (((hasDerivAt_id' _).mul_const (tan b)).const_sub t) hne
  rw [hder.deriv]
  ring

/-- At the remaining thickness t = a tan b, the root stress 3pa²/t² of the trimmed overhang equals the untrimmed stress 3p/tan² b. -/
theorem trimmed_root_stress_eq_untrimmed_at_thickness_a_tan_b (p b a : ℝ) (hp : 0 < p) (hb : 0 < b) (ha : 0 < a) (hne : (a * tan b) ^ 2 ≠ 0)
    (hne1 : (tan b) ^ 2 ≠ 0) :
    3 * p * a ^ 2 / (a * tan b) ^ 2 = 3 * p / (tan b) ^ 2 := by
  field_simp

end BendingStressInAPartiallyTrimmed
